import Mathlib

/-!
# Strain slopes of the gap in a coherently grown alloy

An alloy of A and B, with fraction x of B, is grown coherently on A. Its relaxed in-plane lattice constant is a_A(1 + ds·x), where ds = (a_B − a_A)/a_A is positive. The relaxed gap is es + cs·x + bs·x². The coherent gap adds the in-plane strain 1/(1 + ds·x) − 1 times the strain slope sas + x(sbs − sas), so sas and sbs are the slopes for A and B. The composition step is hs.

D1s and D2s are the coherent minus the relaxed gap at x = hs and x = 2hs, for positive sas and sbs. The derivative theorems treat a separate case: u1 and u2 are positive values of these gap differences, as negative slopes give, and stay fixed while ds varies.
-/

open Real

namespace StrainSlopesOfTheGapIn

/-- The difference sbs − sas between the strain slopes of B and A is recovered from the same two gap differences and the mismatch ds. -/
theorem strain_slope_difference_from_gap_differences (hs ds es cs bs sas sbs D1s D2s : ℝ) (hhs : 0 < hs) (hds : 0 < ds) (hes : 0 < es)
    (hcs : 0 < cs) (hbs : 0 < bs) (hsas : 0 < sas) (hsbs : 0 < sbs)
    (eD1s : D1s = es + cs * hs + bs * hs ^ 2 + (sas + hs * (sbs - sas)) * (1 / (1 + ds * hs) - 1) - (es + cs * hs + bs * hs ^ 2))
    (eD2s : D2s = es + cs * (2 * hs) + bs * (2 * hs) ^ 2 + (sas + 2 * hs * (sbs - sas)) * (1 / (1 + ds * (2 * hs)) - 1) - (es + cs * (2 * hs) + bs * (2 * hs) ^ 2)) :
    (-((1 + 2 * ds * hs) * D2s - 2 * (1 + ds * hs) * D1s)) / (2 * hs ^ 2 * ds) = sbs - sas := by
  subst eD2s eD1s
  field_simp
  ring

/-- The product (1 + ds·hs)(1 + 2ds·hs)(D2s − 2D1s)/(2hs²) equals −ds(sbs − sas) + ds²·sas, the strain contribution to the x² coefficient of the coherent gap at x = 0. -/
theorem bowing_shift_from_gap_differences (hs ds es cs bs sas sbs D1s D2s : ℝ) (hhs : 0 < hs) (hds : 0 < ds) (hes : 0 < es)
    (hcs : 0 < cs) (hbs : 0 < bs) (hsas : 0 < sas) (hsbs : 0 < sbs)
    (eD1s : D1s = es + cs * hs + bs * hs ^ 2 + (sas + hs * (sbs - sas)) * (1 / (1 + ds * hs) - 1) - (es + cs * hs + bs * hs ^ 2))
    (eD2s : D2s = es + cs * (2 * hs) + bs * (2 * hs) ^ 2 + (sas + 2 * hs * (sbs - sas)) * (1 / (1 + ds * (2 * hs)) - 1) - (es + cs * (2 * hs) + bs * (2 * hs) ^ 2)) :
    (1 + ds * hs) * (1 + 2 * ds * hs) * (D2s - 2 * D1s) / (2 * hs ^ 2) = (-ds) * (sbs - sas) + ds ^ 2 * sas := by
  subst eD2s eD1s
  field_simp
  ring

/-- At fixed gap differences u1 and u2, the inferred difference between the strain slopes of B and A has the derivative (u2 − 2u1)/(2hs²·ds²) with respect to the mismatch ds. -/
theorem deriv_strain_slope_difference_wrt_mismatch (hs ds u1 u2 : ℝ) (hhs : 0 < hs) (hds : 0 < ds) (hu1 : 0 < u1) (hu2 : 0 < u2) :
    deriv (fun ds ↦ (-((1 + 2 * ds * hs) * u2 - 2 * (1 + ds * hs) * u1)) / (2 * hs ^ 2 * ds)) ds = (u2 - 2 * u1) / (2 * hs ^ 2 * ds ^ 2) := by
  have hder : HasDerivAt (fun ds ↦ (-((1 + 2 * ds * hs) * u2 - 2 * (1 + ds * hs) * u1)) / (2 * hs ^ 2 * ds)) _ ds :=
    ((((((hasDerivAt_id' _).const_mul 2).mul_const hs).const_add 1).mul_const u2).fun_sub (((((hasDerivAt_id' _).mul_const hs).const_add 1).const_mul 2).mul_const u1)).fun_neg.fun_div ((hasDerivAt_id' _).const_mul (2 * hs ^ 2)) (by positivity)
  rw [hder.deriv]
  field_simp
  ring

/-- The strain part of the linear coefficient of the coherent gap is −ds times the inferred strain slope of A. At fixed gap differences u1 and u2, its derivative with respect to the mismatch ds is −(u2 − 2u1). -/
theorem deriv_linear_strain_term_wrt_mismatch (hs ds u1 u2 : ℝ) (hhs : 0 < hs) (hds : 0 < ds) (hu1 : 0 < u1) (hu2 : 0 < u2) :
    deriv (fun ds ↦ (-ds) * ((-(4 * (1 + ds * hs) * u1 - (1 + 2 * ds * hs) * u2)) / (2 * hs * ds))) ds = -(u2 - 2 * u1) := by
  have hder : HasDerivAt (fun ds ↦ (-ds) * ((-(4 * (1 + ds * hs) * u1 - (1 + 2 * ds * hs) * u2)) / (2 * hs * ds))) _ ds :=
    (hasDerivAt_id' _).fun_neg.fun_mul (((((((hasDerivAt_id' _).mul_const hs).const_add 1).const_mul 4).mul_const u1).fun_sub (((((hasDerivAt_id' _).const_mul 2).mul_const hs).const_add 1).mul_const u2)).fun_neg.fun_div ((hasDerivAt_id' _).const_mul (2 * hs)) (by positivity))
  rw [hder.deriv]
  field_simp
  ring

end StrainSlopesOfTheGapIn
